import Mathlib

/-!
# Breakthrough pressure of a Cassie state on a pillar array

A liquid rests on a periodic array of vertical cylindrical pillars, spanning the gas between them; gravity is neglected. In each cell the excess pressure of liquid over gas, acting on the open area, balances the pillar wall's pull. The theorems are algebraic steps in this model.

gg is the surface tension, ds the pillar diameter, fs the area fraction covered by pillars. cs is −cos θ averaged around the pillar, with θ the angle between meniscus and side wall, measured through the liquid; at threshold θ is the advancing angle. For a square lattice, Ls is the pitch and xi the diameter-to-pitch ratio. In the sag formula pp is the excess pressure. For sealed gas (ideal, isothermal, insoluble), pp is its initial pressure under a flat meniscus, Rs the pillar height and us the meniscus's mean depth below the tops.
-/

open Real

namespace BreakthroughPressureOfACassieState

/-- The wall's pull gg·π·ds·cs divided by the open area of a cell, π·ds²/(4·fs)·(1 − fs), equals the pressure 4·gg·fs·cs/(ds·(1 − fs)). -/
theorem wall_pull_per_open_area (gg ds fs cs : ℝ) (hgg : 0 < gg) (hds : 0 < ds) (hfs : 0 < fs) (hcs : 0 < cs)
    (hne : π * ds ^ 2 / (4 * fs) * (1 - fs) ≠ 0) (hne1 : ds * (1 - fs) ≠ 0) :
    gg * π * ds * cs / (π * ds ^ 2 / (4 * fs) * (1 - fs)) = 4 * gg * fs * cs / (ds * (1 - fs)) := by
  field_simp

/-- The threshold pressure of a square array, with pillar diameter xi·Ls and area fraction π·xi²/4, divided by that of a slit as wide as the narrowest gap Ls − xi·Ls, equals 2π·xi·(1 − xi)/(4 − π·xi²). -/
theorem square_array_to_slit_threshold_ratio (gg Ls cs xi : ℝ) (hgg : 0 < gg) (hLs : 0 < Ls) (hcs : 0 < cs) (hxi : 0 < xi)
    (hne : 2 * gg * cs / (Ls - xi * Ls) ≠ 0) (hne1 : xi * Ls * (1 - π * xi ^ 2 / 4) ≠ 0)
    (hne2 : Ls - xi * Ls ≠ 0) (hne3 : 4 - π * xi ^ 2 ≠ 0) :
    4 * gg * (π * xi ^ 2 / 4) * cs / (xi * Ls * (1 - π * xi ^ 2 / 4)) / (2 * gg * cs / (Ls - xi * Ls)) = 2 * π * xi * (1 - xi) / (4 - π * xi ^ 2) := by
  field_simp
  ring

/-- The denominator of the array-to-slit threshold ratio minus its numerator equals 4 − π + π·(1 − xi)². -/
theorem threshold_ratio_denominator_minus_numerator (xi : ℝ) (hxi : 0 < xi) :
    4 - π * xi ^ 2 - 2 * π * xi * (1 - xi) = 4 - π + π * (1 - xi) ^ 2 := by
  ring

/-- For a circular cell with pillar radius a = ds/2 and cell radius b given by b² = a²/fs, the excess pressure 2·gg·a·cs/(b² − a²) equals the lattice expression 4·gg·fs·cs/(ds·(1 − fs)). -/
theorem circular_cell_pressure_eq_lattice_pressure (gg ds fs cs : ℝ) (hgg : 0 < gg) (hds : 0 < ds) (hfs : 0 < fs) (hcs : 0 < cs)
    (hne : (ds / 2) ^ 2 / fs - (ds / 2) ^ 2 ≠ 0) (hne1 : ds * (1 - fs) ≠ 0) :
    2 * gg * (ds / 2) * cs / ((ds / 2) ^ 2 / fs - (ds / 2) ^ 2) = 4 * gg * fs * cs / (ds * (1 - fs)) := by
  field_simp
  ring

/-- Substituting cs = pp·ds·(1 − fs)/(4·gg·fs) into (cs·ds/4)·(ln(1/fs)/(1 − fs) − 1), the expression for the lower bound on the meniscus sag in a circular cell, gives pp·ds²·(ln(1/fs) − 1 + fs)/(16·gg·fs). -/
theorem sag_lower_bound_in_terms_of_pressure (gg pp ds fs : ℝ) (hgg : 0 < gg) (hpp : 0 < pp) (hds : 0 < ds) (hfs : 0 < fs)
    (hne : 1 - fs ≠ 0) :
    pp * ds * (1 - fs) / (4 * gg * fs) * ds / 4 * (log (1 / fs) / (1 - fs) - 1) = pp * ds ^ 2 * (log (1 / fs) - 1 + fs) / (16 * gg * fs) := by
  field_simp
  ring

/-- With the meniscus at mean depth us, the pressure pp·Rs/(Rs − us) that Boyle's law gives for the sealed gas, minus the initial pressure pp, equals pp·us/(Rs − us). -/
theorem sealed_gas_pressure_rise (pp Rs us : ℝ) (hpp : 0 < pp) (hRs : 0 < Rs) (hus : 0 < us) (hne : Rs - us ≠ 0) :
    pp * Rs / (Rs - us) - pp = pp * us / (Rs - us) := by
  field_simp
  ring

end BreakthroughPressureOfACassieState
